import Mathlib

/-!
# Two-axis countertwisting: ladder coefficient and squeezed variance in the rotor expansion

A collective spin S = n/2 of n two-level atoms (n even) starts along +z and evolves under H = ħχ(SxSy + SySx), with χ > 0. Here x denotes an eigenvalue of Sy. The operator K₊ = Sz + iSx raises it by one, with squared matrix element S(S+1) − x(x+1).

For n ≫ 1 and |x| ≪ n, the spin becomes a rotor with angle θ from +z in the xz plane. In the coordinate u = tan(θ/2), its wave function is a Gaussian proportional to exp(−u²/(2k)), where k = exp(2nχt)/(2n) at time t. Its moments are ⟨u²⟩ = k/2, ⟨u⁴⟩ = 3k²/4 and ⟨u⁶⟩ = 15k³/8, and the variance of Sy is ⟨u²(1 − k + u²)²⟩/(4k²). These expressions are taken as given; the theorems prove the algebra that rewrites them.
-/

open Real

namespace TwoAxisCountertwistingLadderCoefficientAnd

/-- For n > 0, the squared ladder coefficient S(S+1) − x(x+1) with S = n/2 equals (n/2)² times (1 + 1/n)² − ((2x+1)/n)². -/
theorem squared_ladder_coefficient_factorization (n x : ℝ) (hn : 0 < n) :
    n / 2 * (n / 2 + 1) - x * (x + 1) = (n / 2) ^ 2 * ((1 + 1 / n) ^ 2 - ((2 * x + 1) / n) ^ 2) := by
  field_simp
  ring

/-- For k > 0, the rotor expression for the variance of Sy, with the Gaussian moments inserted, simplifies to (1 + k + 7k²/4)/(8k). -/
theorem squeezed_variance_from_gaussian_moments (k : ℝ) (hk : 0 < k) :
    (k * (1 - k) ^ 2 / 2 + 3 * k ^ 2 * (1 - k) / 2 + 15 * k ^ 3 / 8) / (4 * k ^ 2) = (1 + k + 7 * k ^ 2 / 4) / (8 * k) := by
  field_simp
  ring

end TwoAxisCountertwistingLadderCoefficientAnd
